import Mathlib

/-!
# Thermal Bending of a Copper–Ceramic–Copper Plate

A square plate of side Ls, a ceramic core between two copper sheets, bends under a uniform temperature change ΔT. The layers are linear elastic, isotropic and perfectly bonded, and slopes are small. At the in-plane position x, y and height zz, the displacement along x is x·(ee + kp·zz), where ee is the in-plane strain at height zero and kp the curvature, positive for a dome. The upward displacement is −kp·(x² + y²)/2, apart from a term depending on zz alone.

With biaxial modulus M and expansion coefficient α, the integrals through the thickness are a1 = ∫M dz, b1 = ∫M z dz, d1 = ∫M z² dz, n1 = ∫MαΔT dz and m1 = ∫MαΔT z dz. Force and moment balance give the curvature (a1·m1 − b1·n1)/(a1·d1 − b1²). The origin of height is raised by c1. All symbols in the theorems are taken positive.
-/

open Real

namespace ThermalBendingOfACopperCeramic

/-- The shear strain in the plane of x and height vanishes: the height derivative of the displacement along x and the x derivative of the upward displacement add to zero. -/
theorem transverse_shear_strain_eq_zero (x y zz ee kp : ℝ) (hx : 0 < x) (hy : 0 < y) (hzz : 0 < zz) (hee : 0 < ee) (hkp : 0 < kp) :
    deriv (fun zz ↦ x * (ee + kp * zz)) zz + deriv (fun x ↦ (-kp) * (x ^ 2 + y ^ 2) / 2) x = 0 := by
  have hder1 : HasDerivAt (fun zz ↦ x * (ee + kp * zz)) _ zz :=
    (((hasDerivAt_id' _).const_mul kp).const_add ee).const_mul x
  have hder2 : HasDerivAt (fun x ↦ (-kp) * (x ^ 2 + y ^ 2) / 2) _ x :=
    ((((hasDerivAt_id' _).fun_pow 2).add_const (y ^ 2)).const_mul (-kp)).div_const 2
  rw [hder1.deriv, hder2.deriv]
  ring

/-- The numerator of the curvature keeps its value when the origin of height is raised by c1, which turns b1 into b1 − c1·a1 and m1 into m1 − c1·n1. -/
theorem curvature_numerator_invariant_under_origin_shift (a1 b1 n1 m1 c1 : ℝ) (ha1 : 0 < a1) (hb1 : 0 < b1) (hn1 : 0 < n1) (hm1 : 0 < m1)
    (hc1 : 0 < c1) :
    a1 * (m1 - c1 * n1) - (b1 - c1 * a1) * n1 = a1 * m1 - b1 * n1 := by
  ring

/-- The denominator of the curvature keeps its value when the origin of height is raised by c1, which turns b1 into b1 − c1·a1 and d1 into d1 − 2·c1·b1 + c1²·a1. -/
theorem curvature_denominator_invariant_under_origin_shift (a1 b1 d1 c1 : ℝ) (ha1 : 0 < a1) (hb1 : 0 < b1) (hd1 : 0 < d1) (hc1 : 0 < c1) :
    a1 * (d1 - 2 * c1 * b1 + c1 ^ 2 * a1) - (b1 - c1 * a1) ^ 2 = a1 * d1 - b1 ^ 2 := by
  ring

/-- At a corner, where x and y both have magnitude Ls/2, the drop kp·(x² + y²)/2 below the centre of the dome equals kp·Ls²/4. -/
theorem corner_drop_eq_curvature_mul_side_sq_div_four (kp Ls : ℝ) (hkp : 0 < kp) (hLs : 0 < Ls) :
    kp * ((Ls / 2) ^ 2 + (Ls / 2) ^ 2) / 2 = kp * Ls ^ 2 / 4 := by
  ring

end ThermalBendingOfACopperCeramic
